import Mathlib

/-!
# Coupling threshold of a piezoelectric harvester

A piezoelectric cantilever (one linear mode, viscous damping coefficient c, lossless dielectric), shaken sinusoidally at angular frequency ω, feeds a resistor. With mass m, short-circuit stiffness k, force per volt θ and capacitance C, the resistor sees the admittance G+iB = iωC + θ²/(c+i(mω−k/ω)). Drawing the full available power requires B = 0.

With ω₀ = √(k/m), kk is the coupling K² = θ²/(kC), qq the quality factor Q = mω₀/c, Om is Ω = ω/ω₀, Gs is G/(ω₀C), Bs is B/(ω₀C), betaS is β = B/G, pS is p = 2+K²−1/Q², qS is q = 1+K², and kap is κ = K²Q.

The beam is massless, carries a tip mass, and consists of two layers wired in parallel. Each has length Ls (L), width bs (b), thickness hs (h), elastic modulus Es (E), effective piezoelectric coefficient es (e) and permittivity eps_s (ε).
-/

open Real

namespace CouplingThresholdOfAPiezoelectricHarvester

/-- Given the normalised conductance and susceptance as functions of Ω, their ratio is B/G = Q(Ω⁴ − pΩ² + q)/(K²Ω). -/
theorem susceptance_to_conductance_ratio (kk qq Om Bs Gs pS qS betaS : ℝ) (hkk : 0 < kk) (hqq : 0 < qq) (hOm : 0 < Om)
    (hne : (Om ^ 2 - 1) ^ 2 + Om ^ 2 / qq ^ 2 ≠ 0) (hne1 : Gs ≠ 0)
    (eBs : Bs = Om * (1 - kk * (Om ^ 2 - 1) / ((Om ^ 2 - 1) ^ 2 + Om ^ 2 / qq ^ 2)))
    (eGs : Gs = kk * Om ^ 2 / qq / ((Om ^ 2 - 1) ^ 2 + Om ^ 2 / qq ^ 2))
    (epS : pS = 2 + kk - 1 / qq ^ 2) (eqS : qS = 1 + kk)
    (ebetaS : betaS = qq * (Om ^ 4 - pS * Om ^ 2 + qS) / (kk * Om)) :
    Bs / Gs = betaS := by
  subst ebetaS eqS epS eGs eBs
  field_simp
  ring

/-- The coefficients p and q in the ratio B/G satisfy p − 2√q = (√q − 1)² − 1/Q². -/
theorem p_sub_two_sqrt_q_eq (kk qq pS qS : ℝ) (hkk : 0 < kk) (hqq : 0 < qq) (epS : pS = 2 + kk - 1 / qq ^ 2)
    (eqS : qS = 1 + kk) :
    pS - 2 * √qS = (√qS - 1) ^ 2 - 1 / qq ^ 2 := by
  subst eqS epS
  grind

/-- The coefficients p and q in the ratio B/G satisfy p + 2√q = (√q + 1)² − 1/Q². -/
theorem p_add_two_sqrt_q_eq (kk qq pS qS : ℝ) (hkk : 0 < kk) (hqq : 0 < qq) (epS : pS = 2 + kk - 1 / qq ^ 2)
    (eqS : qS = 1 + kk) :
    pS + 2 * √qS = (√qS + 1) ^ 2 - 1 / qq ^ 2 := by
  subst eqS epS
  grind

/-- At the threshold coupling K² = 2/Q + 1/Q², the discriminant p² − 4q of Ω⁴ − pΩ² + q, taken as a quadratic in Ω², is zero. -/
theorem discriminant_vanishes_at_threshold_coupling (qq : ℝ) (hqq : 0 < qq) :
    (2 + (2 / qq + 1 / qq ^ 2) - 1 / qq ^ 2) ^ 2 - 4 * (1 + (2 / qq + 1 / qq ^ 2)) = 0 := by
  ring

/-- With θ = 3ebh/(2L), k = 2Ebh³/L³ and C = 2εbL/h for the two-layer beam, the coupling θ²/(kC) equals 9e²/(16Eε), independent of length, width and thickness. -/
theorem two_layer_beam_coupling_independent_of_dimensions (Ls bs hs Es es eps_s : ℝ) (hLs : 0 < Ls) (hbs : 0 < bs) (hhs : 0 < hs) (hEs : 0 < Es)
    (hes : 0 < es) (heps_s : 0 < eps_s) :
    (3 * es * bs * hs / (2 * Ls)) ^ 2 / (2 * Es * bs * hs ^ 3 / Ls ^ 3 * (2 * eps_s * bs * Ls / hs)) = 9 * es ^ 2 / (16 * Es * eps_s) := by
  field_simp
  ring

end CouplingThresholdOfAPiezoelectricHarvester
